import Mathlib

/-!
# Stepwise halogenation and ion-induced removal at an etched surface

Each site of a surface holds one metal atom. It gains halogens one at a time at rate a until it is full. Ions remove halogenated sites at rate r; the metal atom leaves with all its halogens and exposes a bare site. Both rates are per site and unit time, independent of the halogen number, and there is no other gain or loss.

D2 and D3 are the deviations, at time t, of the fractions of sites with at least 2 and at least 3 halogens from their steady-state values (a/(a + r))² and (a/(a + r))³. The initial deviations for at least 1, 2 and 3 halogens are d1, d2 and d3, here taken as positive. The rate ratio is y = a/r, so that y/(1 + y) = a/(a + r).
-/

open Real

namespace StepwiseHalogenationAndIonInducedRemoval

/-- The stated time course of D3, an exponential decay times a polynomial in time, satisfies the balance equation dD3/dt = a·D2 − (a + r)·D3. -/
theorem deviation_for_three_halogens_satisfies_balance (a r t d1 d2 d3 D2 D3 : ℝ) (ha : 0 < a) (hr : 0 < r) (ht : 0 < t) (hd1 : 0 < d1)
    (hd2 : 0 < d2) (hd3 : 0 < d3) (eD2 : D2 = exp ((-(a + r)) * t) * (d2 + d1 * a * t))
    (eD3 : D3 = exp ((-(a + r)) * t) * (d3 + d2 * a * t + d1 * (a * t) ^ 2 / 2)) :
    deriv (fun t ↦ exp ((-(a + r)) * t) * (d3 + d2 * a * t + d1 * (a * t) ^ 2 / 2)) t = a * D2 - (a + r) * D3 := by
  subst eD3 eD2
  have hder : HasDerivAt (fun t ↦ exp ((-(a + r)) * t) * (d3 + d2 * a * t + d1 * (a * t) ^ 2 / 2)) _ t :=
    ((hasDerivAt_id' _).const_mul (-(a + r))).exp.fun_mul ((((hasDerivAt_id' _).const_mul (d2 * a)).const_add d3).fun_add (((((hasDerivAt_id' _).const_mul a).fun_pow 2).const_mul d1).div_const 2))
  rw [hder.deriv]
  ring

/-- For sites that hold at most six halogens, the steady-state mean number of halogens per removed metal atom, (1 − q⁶)/(1 − q) with q = y/(1 + y), equals 1 + y − y⁶/(1 + y)⁵. -/
theorem mean_halogen_number_from_rate_ratio (y : ℝ) (hy : 0 < y) (hne : 1 - y / (1 + y) ≠ 0) :
    (1 - (y / (1 + y)) ^ 6) / (1 - y / (1 + y)) = 1 + y - y ^ 6 / (1 + y) ^ 5 := by
  field_simp
  ring

end StepwiseHalogenationAndIonInducedRemoval
